import Mathlib

/-!
# Arrhenius slope for vacancy diffusion with a constant activation heat capacity

Tracer atoms in a bcc crystal with lattice parameter a diffuse at fixed pressure by nearest-neighbour exchange with dilute equilibrium vacancies. The diffusivity is D = P·exp(−Gs/(k·T)), and lnD is its logarithm. Here T is the temperature, k Boltzmann's constant and be = 1/(k·T). The activation free energy Gs = Hs − T·Ss is the sum of the vacancy formation and migration parts. The constant P is correlation factor × a² × attempt frequency, in a fixed unit.

The activation heat capacity dc is constant and positive. The activation enthalpy is Hs = H0 + dc·(T − T0) and the activation entropy is Ss = S0 + dc·log(T/T0), where H0 and S0 are their values at the reference temperature T0.
-/

open Real

namespace ArrheniusSlopeForVacancyDiffusionWith

/-- For the eight nearest neighbours of a bcc site at the distance √3·a/2, the number of neighbours times the squared jump length, divided by six, equals a². -/
theorem bcc_jump_geometry_factor (a : ℝ) (ha : 0 < a) :
    8 * (√3 * a / 2) ^ 2 / 6 = a ^ 2 := by
  field_simp
  rw [Real.sq_sqrt (by positivity)]
  ring

/-- With the linear enthalpy and the logarithmic entropy, the negative temperature derivative of the activation free energy is the activation entropy. -/
theorem neg_deriv_free_energy_eq_entropy (T T0 dc H0 S0 Ss : ℝ) (hT : 0 < T) (hT0 : 0 < T0) (hdc : 0 < dc) (hH0 : 0 < H0)
    (hS0 : 0 < S0) (eSs : Ss = S0 + dc * log (T / T0)) :
    -deriv (fun T ↦ H0 + dc * (T - T0) - T * (S0 + dc * log (T / T0))) T = Ss := by
  subst eSs
  have hder : HasDerivAt (fun T ↦ H0 + dc * (T - T0) - T * (S0 + dc * log (T / T0))) _ T :=
    ((((hasDerivAt_id' _).sub_const T0).const_mul dc).const_add H0).fun_sub ((hasDerivAt_id' _).fun_mul (((((hasDerivAt_id' _).div_const T0).log (by positivity)).const_mul dc).const_add S0))
  rw [hder.deriv]
  field_simp
  ring

/-- The temperature derivative of the activation enthalpy equals T times the temperature derivative of the activation entropy. -/
theorem deriv_enthalpy_eq_temp_mul_deriv_entropy (T T0 dc H0 S0 : ℝ) (hT : 0 < T) (hT0 : 0 < T0) (hdc : 0 < dc) (hH0 : 0 < H0)
    (hS0 : 0 < S0) :
    deriv (fun T ↦ H0 + dc * (T - T0)) T = T * deriv (fun T ↦ S0 + dc * log (T / T0)) T := by
  have hder1 : HasDerivAt (fun T ↦ H0 + dc * (T - T0)) _ T :=
    (((hasDerivAt_id' _).sub_const T0).const_mul dc).const_add H0
  have hder2 : HasDerivAt (fun T ↦ S0 + dc * log (T / T0)) _ T :=
    ((((hasDerivAt_id' _).div_const T0).log (by positivity)).const_mul dc).const_add S0
  rw [hder1.deriv, hder2.deriv]
  field_simp

/-- The logarithm of the diffusivity is the Arrhenius expression with the enthalpy and entropy at T0, plus dc/k times (log(T/T0) + T0/T − 1). -/
theorem log_diffusivity_constant_heat_capacity (T T0 k dc H0 S0 P Hs Ss Gs lnD : ℝ) (hT : 0 < T) (hT0 : 0 < T0) (hk : 0 < k)
    (hdc : 0 < dc) (hH0 : 0 < H0) (hS0 : 0 < S0) (hP : 0 < P) (eHs : Hs = H0 + dc * (T - T0))
    (eSs : Ss = S0 + dc * log (T / T0)) (eGs : Gs = Hs - T * Ss)
    (elnD : lnD = log P - Gs / (k * T)) :
    lnD = log P + S0 / k - H0 / (k * T) + dc / k * (log (T / T0) + T0 / T - 1) := by
  subst elnD eGs eSs eHs
  field_simp
  ring

/-- When enthalpy and entropy both vary with temperature, the derivative of ln D with respect to 1/(k·T) is minus the activation enthalpy at that temperature. -/
theorem arrhenius_slope_eq_neg_enthalpy (T0 k dc H0 S0 P be : ℝ) (hT0 : 0 < T0) (hk : 0 < k) (hdc : 0 < dc) (hH0 : 0 < H0)
    (hS0 : 0 < S0) (hP : 0 < P) (hbe : 0 < be) :
    deriv (fun be ↦ log P - (H0 + dc * (1 / (k * be) - T0) - 1 / (k * be) * (S0 + dc * log (1 / (k * be) / T0))) / (k * (1 / (k * be)))) be = -(H0 + dc * (1 / (k * be) - T0)) := by
  have hder : HasDerivAt (fun be ↦ log P - (H0 + dc * (1 / (k * be) - T0) - 1 / (k * be) * (S0 + dc * log (1 / (k * be) / T0))) / (k * (1 / (k * be)))) _ be :=
    (((((((hasDerivAt_const _ 1).fun_div ((hasDerivAt_id' _).const_mul k) (by positivity)).sub_const T0).const_mul dc).const_add H0).fun_sub (((hasDerivAt_const _ 1).fun_div ((hasDerivAt_id' _).const_mul k) (by positivity)).fun_mul ((((((hasDerivAt_const _ 1).fun_div ((hasDerivAt_id' _).const_mul k) (by positivity)).div_const T0).log (by positivity)).const_mul dc).const_add S0))).fun_div (((hasDerivAt_const _ 1).fun_div ((hasDerivAt_id' _).const_mul k) (by positivity)).const_mul k) (by positivity)).const_sub (log P)
  rw [hder.deriv]
  field_simp
  ring

/-- If the entropy is held at S0 while the enthalpy varies with temperature, the derivative of the resulting ln D with respect to 1/(k·T) is −(H0 − dc·T0), which is the same at every temperature. -/
theorem arrhenius_slope_with_frozen_entropy (T0 k dc H0 S0 P be : ℝ) (hT0 : 0 < T0) (hk : 0 < k) (hdc : 0 < dc) (hH0 : 0 < H0)
    (hS0 : 0 < S0) (hP : 0 < P) (hbe : 0 < be) :
    deriv (fun be ↦ log P + S0 / k - (H0 + dc * (1 / (k * be) - T0)) / (k * (1 / (k * be)))) be = -(H0 - dc * T0) := by
  have hder : HasDerivAt (fun be ↦ log P + S0 / k - (H0 + dc * (1 / (k * be) - T0)) / (k * (1 / (k * be)))) _ be :=
    ((((((hasDerivAt_const _ 1).fun_div ((hasDerivAt_id' _).const_mul k) (by positivity)).sub_const T0).const_mul dc).const_add H0).fun_div (((hasDerivAt_const _ 1).fun_div ((hasDerivAt_id' _).const_mul k) (by positivity)).const_mul k) (by positivity)).const_sub (log P + S0 / k)
  rw [hder.deriv]
  field_simp
  ring

end ArrheniusSlopeForVacancyDiffusionWith
